import Mathlib

/-!
# Ham reduction factor and spin–orbit splitting of the E ⊗ e Jahn–Teller ground doublet

An orbital doublet E couples linearly to one harmonic, doubly degenerate vibration e. Energies are in units of ħω, the mode radius ρ in oscillator lengths. The adiabatic sheets are ρ²/2 ± kρ, with coupling constant k; D = k²/2 is the Jahn–Teller energy. The Ham factor p reduces the orbital operator σz in the vibronic ground doublet.

With one radial function per electronic state, the Hamiltonian has diagonal elements 0 and Dl, off-diagonal element V and level spacing Rr = √(Dl² + 4V²); p is then ptwo = Dl/Rr. The zero- and one-quantum oscillator functions give Dl = 1, V = k and p = posc. A vanishingly narrow ring function at ρ = k gives Dl = 1/(2k²), V = k². Spin–orbit coupling lam·σz·Sz (Sz = ±1/2) replaces Dl by Dl ∓ lam at fixed trace.
-/

open Real

namespace HamReductionFactorAndSpinOrbit

/-- At the radius ρ = k, the lower adiabatic sheet ρ²/2 − kρ has the energy −k²/2. -/
theorem lower_sheet_energy_at_ring_radius (k : ℝ) (hk : 0 < k) :
    k ^ 2 / 2 - k * k = (-k ^ 2) / 2 := by
  ring

/-- For the oscillator functions, with Dl = 1 and V = √(2D), the two-function reduction factor Dl/√(Dl² + 4V²) equals posc = 1/√(1 + 8D). -/
theorem oscillator_pair_reduction_factor (D posc : ℝ) (hD : 0 < D) (eposc : posc = 1 / √(1 + 8 * D)) :
    1 / √(1 ^ 2 + 4 * (√(2 * D)) ^ 2) = posc := by
  subst eposc
  rw [Real.sq_sqrt (by positivity)]
  ring

/-- At the ring radius k = √(2D), the centrifugal energy 1/(2k²) equals 1/(4D). -/
theorem ring_centrifugal_energy_in_terms_of_jahn_teller_energy (D : ℝ) (hD : 0 < D) :
    1 / (2 * (√(2 * D)) ^ 2) = 1 / (4 * D) := by
  rw [Real.sq_sqrt (by positivity)]
  ring

/-- With k = √(2D), the expression 1/(4k⁴), which is the leading strong-coupling form of p, equals 1/(16D²). -/
theorem strong_coupling_expression_in_terms_of_jahn_teller_energy (D : ℝ) (hD : 0 < D) :
    1 / (4 * (√(2 * D)) ^ 4) = 1 / (16 * D ^ 2) := by
  grind

/-- In the two-function model with positive Dl and V, the spin–orbit splitting of the lowest level is [√((Dl + lam)² + 4V²) − √((Dl − lam)² + 4V²)]/2. Its derivative with respect to lam at lam = 0 equals the reduction factor ptwo = Dl/Rr. -/
theorem spin_orbit_splitting_slope_eq_reduction_factor (Dl V Rr ptwo : ℝ) (hDl : 0 < Dl) (hV : 0 < V) (eRr : Rr = √(Dl ^ 2 + 4 * V ^ 2))
    (eptwo : ptwo = Dl / Rr) :
    deriv (fun lam ↦ (√((Dl + lam) ^ 2 + 4 * V ^ 2) - √((Dl - lam) ^ 2 + 4 * V ^ 2)) / 2) 0 = ptwo := by
  subst eptwo eRr
  have hder : HasDerivAt (fun lam ↦ (√((Dl + lam) ^ 2 + 4 * V ^ 2) - √((Dl - lam) ^ 2 + 4 * V ^ 2)) / 2) _ 0 :=
    ((((((hasDerivAt_id' _).const_add Dl).fun_pow 2).add_const (4 * V ^ 2)).sqrt (by positivity)).fun_sub (((((hasDerivAt_id' _).const_sub Dl).fun_pow 2).add_const (4 * V ^ 2)).sqrt (by positivity))).div_const 2
  rw [hder.deriv]
  ring

end HamReductionFactorAndSpinOrbit
